import Mathlib

/-!
# Collective emission and spin diffusion in cavity-mediated one-axis twisting

N two-level atoms with collective spin S couple with equal strength g to one undriven cavity mode (ħ = 1). Dl is the detuning Δ = ω(atom) − ω(cavity), and kap is the decay rate κ of the photon number. The quantities g, Dl, kap and N are positive. For weak coupling, eliminating the field gives the exchange Hamiltonian χS₊S₋, which twists the spin as −χSz², and collective emission with jump operator √Γ S₋. The expressions chi = χ = g²Δ/(Δ² + κ²/4) and Gam = Γ = g²κ/(Δ² + κ²/4) are taken as hypotheses. For a spin near the equator, |S₊| ≈ N/2, white vacuum noise entering the cavity makes the variance of Sz grow at the rate (gN)²κ/[4(Δ² + κ²/4)], which is taken as given. The factor 4/N converts this to the variance of z = 2Sz/√N.
-/

open Real

namespace CollectiveEmissionAndSpinDiffusionIn

/-- The collective emission rate equals the twisting rate times the ratio of the cavity decay rate to the detuning: Γ = χκ/Δ. -/
theorem collective_emission_rate_eq_twisting_rate_mul_kappa_div_detuning (g Dl kap Gam chi : ℝ) (hg : 0 < g) (hDl : 0 < Dl) (hkap : 0 < kap)
    (eGam : Gam = g ^ 2 * kap / (Dl ^ 2 + kap ^ 2 / 4))
    (echi : chi = g ^ 2 * Dl / (Dl ^ 2 + kap ^ 2 / 4)) :
    Gam = chi * kap / Dl := by
  subst echi eGam
  field_simp

/-- The growth rate (gN)²κ/[4(Δ² + κ²/4)] of the variance of Sz, multiplied by the factor 4/N that converts it to z = 2Sz/√N, equals NΓ. -/
theorem normalised_spin_diffusion_rate_eq_atom_number_mul_emission_rate (g Dl kap N Gam : ℝ) (hg : 0 < g) (hDl : 0 < Dl) (hkap : 0 < kap) (hN : 0 < N)
    (eGam : Gam = g ^ 2 * kap / (Dl ^ 2 + kap ^ 2 / 4)) :
    (g * N) ^ 2 * kap / (Dl ^ 2 + kap ^ 2 / 4) / 4 * (4 / N) = N * Gam := by
  subst eGam
  field_simp

end CollectiveEmissionAndSpinDiffusionIn
